import Mathlib

/-!
# Voltage and energy of a lined nanopore with screening electrodes: derivatives in the logarithmic radius ratio

An infinitely long cylindrical capacitor has a core of radius a, an insulating lining of permittivity ε, and an outer electrode beginning at fixed radius b. Both electrodes have Thomas–Fermi screening length ℓ and background permittivity εₘ. In the theorems, s = ln(b/a), and x = εℓ/(εₘb) is the dimensionless screening parameter. For ℓ ≪ a, the capacitance per unit length is approximately 2πε/L, with L = s + x(exp(s) + 1).

When the lining's field at the core reaches its limit E_B, taken independent of a, the voltage is E_B·b·exp(−s)·L and the stored energy per unit length is πε·E_B²·b²·exp(−2s)·L. Taking these expressions as premises, the theorems differentiate their dimensionless factors exp(−s)·L and exp(−2s)·L with respect to s at fixed x.
-/

open Real

namespace VoltageAndEnergyOfALined

/-- For s > 0 and x > 0, the scaled voltage at the field limit, exp(−s)·(s + x(exp(s) + 1)), has derivative exp(−s)·(1 − s − x) with respect to s. -/
theorem deriv_scaled_voltage_wrt_log_radius_ratio (s x : ℝ) (hs : 0 < s) (hx : 0 < x) :
    deriv (fun s ↦ exp (-s) * (s + x * (exp s + 1))) s = exp (-s) * (1 - s - x) := by
  have hder : HasDerivAt (fun s ↦ exp (-s) * (s + x * (exp s + 1))) _ s :=
    (hasDerivAt_id' _).fun_neg.exp.fun_mul ((hasDerivAt_id' _).fun_add (((hasDerivAt_id' _).exp.add_const 1).const_mul x))
  rw [hder.deriv]
  ring

/-- For s > 0 and x > 0, the scaled stored energy at the field limit, exp(−2s)·(s + x(exp(s) + 1)), has derivative exp(−2s)·(1 − 2s − x(exp(s) + 2)) with respect to s. -/
theorem deriv_scaled_energy_wrt_log_radius_ratio (s x : ℝ) (hs : 0 < s) (hx : 0 < x) :
    deriv (fun s ↦ exp ((-2) * s) * (s + x * (exp s + 1))) s = exp ((-2) * s) * (1 - 2 * s - x * (exp s + 2)) := by
  have hder : HasDerivAt (fun s ↦ exp ((-2) * s) * (s + x * (exp s + 1))) _ s :=
    ((hasDerivAt_id' _).const_mul (-2)).exp.fun_mul ((hasDerivAt_id' _).fun_add (((hasDerivAt_id' _).exp.add_const 1).const_mul x))
  rw [hder.deriv]
  ring

end VoltageAndEnergyOfALined
